import Mathlib

/-!
# Forms of the radicand in the spin lifetime of a Rashba electron sheet in an in-plane field

Electrons in a two-dimensional sheet with Rashba coupling α(k_y σ_x − k_x σ_y) occupy a ring of wave vectors of radius k, in a uniform magnetic field B along x. Collisions at rate 1/τ randomise the direction of motion and leave k and the spin unchanged. The Larmor frequency is ω_L = gμ_B B/ħ and the spin–orbit precession frequency is Ω_so = 2αk/ħ.

In the theorems, p = ω_L τ and q = Ω_so τ are dimensionless and positive, and Rsq = R² = [1 + (p − q)²][1 + (p + q)²] is a hypothesis. The positive root R enters the integrated lifetime T₁ of an isotropic spin polarisation along the field through T₁/τ = (1 + p² + R)/q². This lifetime formula is background and is not proved here. The theorems are algebraic rearrangements of R².
-/

open Real

namespace FormsOfTheRadicandInThe

/-- Ordered in powers of the spin–orbit parameter q, the radicand R² equals (1 + p²)² + 2q²(1 − p²) + q⁴. -/
theorem radicand_in_powers_of_spin_orbit_parameter (p q Rsq : ℝ) (hp : 0 < p) (hq : 0 < q)
    (eRsq : Rsq = (1 + (p - q) ^ 2) * (1 + (p + q) ^ 2)) :
    Rsq = (1 + p ^ 2) ^ 2 + 2 * q ^ 2 * (1 - p ^ 2) + q ^ 4 := by
  subst eRsq
  ring

/-- Ordered in powers of the Zeeman parameter p, the radicand R² equals (1 + q²)² + 2p²(1 − q²) + p⁴. -/
theorem radicand_in_powers_of_zeeman_parameter (p q Rsq : ℝ) (hp : 0 < p) (hq : 0 < q)
    (eRsq : Rsq = (1 + (p - q) ^ 2) * (1 + (p + q) ^ 2)) :
    Rsq = (1 + q ^ 2) ^ 2 + 2 * p ^ 2 * (1 - q ^ 2) + p ^ 4 := by
  subst eRsq
  ring

/-- The radicand R² equals (p² − q²)² + 2(p² + q²) + 1, whose terms are of degree four, two and zero in the collision time τ. -/
theorem radicand_in_powers_of_collision_time (p q Rsq : ℝ) (hp : 0 < p) (hq : 0 < q)
    (eRsq : Rsq = (1 + (p - q) ^ 2) * (1 + (p + q) ^ 2)) :
    Rsq = (p ^ 2 - q ^ 2) ^ 2 + 2 * (p ^ 2 + q ^ 2) + 1 := by
  subst eRsq
  ring

/-- The radicand R² equals the sum of two squares (1 + p² − q²)² + 4q². -/
theorem radicand_as_sum_of_two_squares (p q Rsq : ℝ) (hp : 0 < p) (hq : 0 < q)
    (eRsq : Rsq = (1 + (p - q) ^ 2) * (1 + (p + q) ^ 2)) :
    Rsq = (1 + p ^ 2 - q ^ 2) ^ 2 + 4 * q ^ 2 := by
  subst eRsq
  ring

end FormsOfTheRadicandInThe
